import Mathlib

/-!
# Precursor-mediated dissociative sticking

Gas molecules strike a clean metal surface and are trapped in a molecular precursor state with probability a. A trapped molecule either desorbs, with rate constant kr, prefactor nr and barrier er, or dissociates, with rate constant kd, prefactor nd and barrier ed. Both exits are irreversible, and there is no direct dissociation. The barriers are measured from the bottom of the precursor well; a, the prefactors and the barriers do not depend on temperature.

The total loss rate constant is kt = kr + kd. A constant incident flux f0 starts at time zero on a surface without trapped molecules, and n1 is the number of trapped molecules per area at time t. The thermal energy x is the Boltzmann constant times the surface temperature. Ss is the zero-coverage sticking probability, the fraction of incident molecules that dissociate. The odds that a trapped molecule dissociates rather than desorbs are d1 and d2 at two surface temperatures.
-/

open Real

namespace PrecursorMediatedDissociativeSticking

/-- Under a constant incident flux, the precursor density a·f0/kt·(1 − exp(−kt·t)) changes at a rate equal to the trapping rate a·f0 minus the total loss rate kt·n1. -/
theorem precursor_density_satisfies_population_balance (a kr kd t f0 kt n1 : ℝ) (ha : 0 < a) (hkr : 0 < kr) (hkd : 0 < kd) (ht : 0 < t)
    (hf0 : 0 < f0) (ekt : kt = kr + kd) (en1 : n1 = a * f0 / kt * (1 - exp ((-kt) * t))) :
    deriv (fun t ↦ a * f0 / (kr + kd) * (1 - exp ((-(kr + kd)) * t))) t = a * f0 - kt * n1 := by
  subst en1 ekt
  have hder : HasDerivAt (fun t ↦ a * f0 / (kr + kd) * (1 - exp ((-(kr + kd)) * t))) _ t :=
    (((hasDerivAt_id' _).const_mul (-(kr + kd))).exp.const_sub 1).const_mul (a * f0 / (kr + kd))
  rw [hder.deriv]
  field_simp
  ring

/-- The derivative of the sticking probability with respect to the thermal energy x is Ss·(1 − Ss/a)·(ed − er)/x². -/
theorem sticking_probability_deriv_thermal_energy (a x er ed nr nd Ss : ℝ) (ha : 0 < a) (hx : 0 < x) (her : 0 < er) (hed : 0 < ed)
    (hnr : 0 < nr) (hnd : 0 < nd) (eSs : Ss = a / (1 + nr / nd * exp ((ed - er) / x))) :
    deriv (fun x ↦ a / (1 + nr / nd * exp ((ed - er) / x))) x = Ss * (1 - Ss / a) * (ed - er) / x ^ 2 := by
  subst eSs
  have hder : HasDerivAt (fun x ↦ a / (1 + nr / nd * exp ((ed - er) / x))) _ x :=
    (hasDerivAt_const _ a).fun_div ((((hasDerivAt_const _ (ed - er)).fun_div (hasDerivAt_id' _) (by positivity)).exp.const_mul (nr / nd)).const_add 1) (by positivity)
  rw [hder.deriv]
  field_simp
  ring

/-- With the sticking probability written as a·d/(1 + d) for dissociation odds d, its difference between two surface temperatures equals a·(d2 − d1)/((1 + d1)·(1 + d2)). -/
theorem sticking_difference_from_dissociation_odds (a d1 d2 : ℝ) (ha : 0 < a) (hd1 : 0 < d1) (hd2 : 0 < d2) :
    a * d2 / (1 + d2) - a * d1 / (1 + d1) = a * (d2 - d1) / ((1 + d1) * (1 + d2)) := by
  field_simp
  ring

end PrecursorMediatedDissociativeSticking
